import Mathlib

/-!
# Spin current delivered through a diffusive channel

A spin current I_s is shared equally by n identical nonmagnetic branches of length L, each ending in a spin sink. Transport is steady one-dimensional diffusion with spin diffusion length λ. An ideal sink holds the spin accumulation at zero.

The symbol l is L/λ. In the two current theorems, x is the distance from the injector divided by λ, and sinh (l - x) / cosh l is the accumulation for ideal sinks in units of I_s R_λ/n, where R_λ = ρλ/A (resistivity ρ, branch cross-section A). Its negative x-derivative is the spin current in units of I_s/n. In the sensitivity theorem, x is instead L/λ.

The symbol r is the spin resistance of each sink divided by R_λ. The symbol y is R_S/R_λ, where R_S is the resistance through which spin current leaks back into the source; I_s then includes this leakage.
-/

open Real

namespace SpinCurrentDeliveredThroughADiffusive

/-- For the accumulation profile sinh (l - x) / cosh l, the spin current entering a branch at x = 0 is 1 in units of I_s/n. -/
theorem spin_current_at_injector (l : ℝ) (hl : 0 < l) :
    -deriv (fun x ↦ sinh (l - x) / cosh l) 0 = 1 := by
  have hder : HasDerivAt (fun x ↦ sinh (l - x) / cosh l) _ 0 :=
    ((hasDerivAt_id' _).const_sub l).sinh.div_const (cosh l)
  rw [hder.deriv]
  field_simp
  ring

/-- For the same profile, the spin current arriving at the sink, x = l, is 1 / cosh l in units of I_s/n. -/
theorem spin_current_at_ideal_sink (l : ℝ) (hl : 0 < l) :
    -deriv (fun x ↦ sinh (l - x) / cosh l) l = 1 / cosh l := by
  have hder : HasDerivAt (fun x ↦ sinh (l - x) / cosh l) _ l :=
    ((hasDerivAt_id' _).const_sub l).sinh.div_const (cosh l)
  rw [hder.deriv]
  simp
  ring

/-- For the delivered fraction 1 / cosh x with x = L/λ, the derivative of its logarithm with respect to ln λ at fixed L, written as -x times the derivative with respect to x, equals x tanh x. -/
theorem log_sensitivity_to_diffusion_length (x : ℝ) (hx : 0 < x) :
    (-x) * deriv (fun x ↦ log (1 / cosh x)) x = x * tanh x := by
  have hder : HasDerivAt (fun x ↦ log (1 / cosh x)) _ x :=
    ((hasDerivAt_const _ 1).fun_div (hasDerivAt_id' _).cosh (by positivity)).log (by positivity)
  rw [hder.deriv]
  simp only [Real.sinh_eq, Real.cosh_eq, Real.tanh_eq_sinh_div_cosh]
  field_simp
  ring

/-- Without leakage into the source, the derivative of the fraction of I_s delivered to each sink with respect to r, taken at r = 0, is -tanh l / (n cosh l). -/
theorem delivery_slope_in_sink_resistance (l n : ℝ) (hl : 0 < l) (hn : 0 < n)
    (hne : n * (cosh l + 0 * sinh l) + 0 * (sinh l + 0 * cosh l) ≠ 0) :
    deriv (fun r ↦ 1 / (n * (cosh l + r * sinh l) + 0 * (sinh l + r * cosh l))) 0 = (-tanh l) / (n * cosh l) := by
  have hder : HasDerivAt (fun r ↦ 1 / (n * (cosh l + r * sinh l) + 0 * (sinh l + r * cosh l))) _ 0 :=
    (hasDerivAt_const _ 1).fun_div (((((hasDerivAt_id' _).mul_const (sinh l)).const_add (cosh l)).const_mul n).fun_add ((((hasDerivAt_id' _).mul_const (cosh l)).const_add (sinh l)).const_mul 0)) (by positivity)
  rw [hder.deriv]
  simp only [Real.sinh_eq, Real.cosh_eq, Real.tanh_eq_sinh_div_cosh]
  field_simp
  ring

/-- For ideal sinks, the fraction of I_s delivered to each sink, divided by its leading form y / sinh l for small y, is sinh l / (n y cosh l + sinh l). The derivative of this ratio with respect to y at y = 0 is -n cosh l / sinh l. -/
theorem relative_delivery_slope_in_source_resistance (l n : ℝ) (hl : 0 < l) (hn : 0 < n) (hne : n * 0 * cosh l + sinh l ≠ 0) :
    deriv (fun y ↦ sinh l / (n * y * cosh l + sinh l)) 0 = (-n) * cosh l / sinh l := by
  have hder : HasDerivAt (fun y ↦ sinh l / (n * y * cosh l + sinh l)) _ 0 :=
    (hasDerivAt_const _ (sinh l)).fun_div ((((hasDerivAt_id' _).const_mul n).mul_const (cosh l)).add_const (sinh l)) (by positivity)
  rw [hder.deriv]
  field_simp
  ring

end SpinCurrentDeliveredThroughADiffusive
